import Mathlib

/-!
# Gas trapped behind a narrow channel in a vacuum chamber

A trapped volume vs feeds gas into a vacuum chamber through a channel of conductance Cs. The gas is ideal and isothermal, the walls neither release nor take up gas, and Cs does not depend on pressure. The pressure in the trapped volume is uniform.

In the first situation the chamber is pumped and its pressure is set to zero in the channel flow. Here ps is the initial pressure in the trapped volume and ts the time since pumping started.

In the second situation the pump is valved off and back flow is kept. Here Vs is the chamber volume, and ts is the time since the valve closed. At closing, the chamber is at pressure pa and the trapped volume at pb; at time ts their pressures are pch and pvo.
-/

open Real

namespace GasTrappedBehindANarrowChannel

/-- The exponentially decaying pressure ps · exp(−Cs·ts/vs) satisfies the gas balance of the trapped volume while the chamber is pumped: vs times its time derivative equals −Cs times the pressure. -/
theorem trapped_pressure_satisfies_gas_balance_while_pumped (Cs ts vs ps : ℝ) (hCs : 0 < Cs) (hts : 0 < ts) (hvs : 0 < vs) (hps : 0 < ps) :
    vs * deriv (fun ts ↦ ps * exp ((-Cs) * ts / vs)) ts = (-Cs) * ps * exp ((-Cs) * ts / vs) := by
  have hder : HasDerivAt (fun ts ↦ ps * exp ((-Cs) * ts / vs)) _ ts :=
    (((hasDerivAt_id' _).const_mul (-Cs)).div_const vs).exp.const_mul ps
  rw [hder.deriv]
  field_simp

/-- The derivative of the chamber load Cs · ps · exp(−Cs·ts/vs) with respect to the conductance Cs, at fixed time, is ps · (1 − Cs·ts/vs) · exp(−Cs·ts/vs). -/
theorem deriv_of_chamber_load_wrt_conductance (Cs ts vs ps : ℝ) (hCs : 0 < Cs) (hts : 0 < ts) (hvs : 0 < vs) (hps : 0 < ps) :
    deriv (fun Cs ↦ Cs * ps * exp ((-Cs) * ts / vs)) Cs = ps * (1 - Cs * ts / vs) * exp ((-Cs) * ts / vs) := by
  have hder : HasDerivAt (fun Cs ↦ Cs * ps * exp ((-Cs) * ts / vs)) _ Cs :=
    ((hasDerivAt_id' _).mul_const ps).fun_mul (((hasDerivAt_id' _).fun_neg.mul_const ts).div_const vs).exp
  rw [hder.deriv]
  ring

/-- With the pump valved off, the stated chamber pressure satisfies the chamber's gas balance: Vs times its time derivative equals Cs · (pvo − pch), the throughput from the trapped volume into the chamber. -/
theorem chamber_pressure_satisfies_gas_balance_after_valve_closure (Cs ts vs Vs pa pb pch pvo : ℝ) (hCs : 0 < Cs) (hts : 0 < ts) (hvs : 0 < vs)
    (hVs : 0 < Vs) (hpa : 0 < pa) (hpb : 0 < pb)
    (epch : pch = pa + (pb - pa) * vs / (vs + Vs) * (1 - exp ((-Cs) * (vs + Vs) * ts / (vs * Vs))))
    (epvo : pvo = pb - (pb - pa) * Vs / (vs + Vs) * (1 - exp ((-Cs) * (vs + Vs) * ts / (vs * Vs)))) :
    Vs * deriv (fun ts ↦ pa + (pb - pa) * vs / (vs + Vs) * (1 - exp ((-Cs) * (vs + Vs) * ts / (vs * Vs)))) ts = Cs * (pvo - pch) := by
  subst epvo epch
  have hder : HasDerivAt (fun ts ↦ pa + (pb - pa) * vs / (vs + Vs) * (1 - exp ((-Cs) * (vs + Vs) * ts / (vs * Vs)))) _ ts :=
    (((((hasDerivAt_id' _).const_mul ((-Cs) * (vs + Vs))).div_const (vs * Vs)).exp.const_sub 1).const_mul ((pb - pa) * vs / (vs + Vs))).const_add pa
  rw [hder.deriv]
  field_simp
  ring

/-- With the pump valved off, the stated pressure in the trapped volume satisfies that volume's gas balance: vs times its time derivative equals −Cs · (pvo − pch). -/
theorem trapped_pressure_satisfies_gas_balance_after_valve_closure (Cs ts vs Vs pa pb pch pvo : ℝ) (hCs : 0 < Cs) (hts : 0 < ts) (hvs : 0 < vs)
    (hVs : 0 < Vs) (hpa : 0 < pa) (hpb : 0 < pb)
    (epch : pch = pa + (pb - pa) * vs / (vs + Vs) * (1 - exp ((-Cs) * (vs + Vs) * ts / (vs * Vs))))
    (epvo : pvo = pb - (pb - pa) * Vs / (vs + Vs) * (1 - exp ((-Cs) * (vs + Vs) * ts / (vs * Vs)))) :
    vs * deriv (fun ts ↦ pb - (pb - pa) * Vs / (vs + Vs) * (1 - exp ((-Cs) * (vs + Vs) * ts / (vs * Vs)))) ts = (-Cs) * (pvo - pch) := by
  subst epvo epch
  have hder : HasDerivAt (fun ts ↦ pb - (pb - pa) * Vs / (vs + Vs) * (1 - exp ((-Cs) * (vs + Vs) * ts / (vs * Vs)))) _ ts :=
    (((((hasDerivAt_id' _).const_mul ((-Cs) * (vs + Vs))).div_const (vs * Vs)).exp.const_sub 1).const_mul ((pb - pa) * Vs / (vs + Vs))).const_sub pb
  rw [hder.deriv]
  field_simp
  ring

end GasTrappedBehindANarrowChannel
